import Mathlib

/-!
# Total-energy ratio of a time-out for DRAM power-down

A memory stack idles for a gap of length T. Power-down takes power B, standby takes B + D, and an instantaneous entry plus exit costs energy C. The stack starts and ends in standby. A time-out controller enters power-down once the gap has lasted for the time-out. An informed controller knows T and takes total energy B·T + min(D·T, C). The break-even time is C/D. With this time-out, a gap T ≥ C/D takes B·T + 2C, against B·T + C for the informed controller. The total-energy ratio is the time-out controller's energy divided by the informed controller's.

In the derivatives, k = B/D, and the variable s is a time in units of C/D: the gap length in (s − 1)/(k·s + 1), and the time-out, with a gap equally long, in s/(1 + k·s). All quantities are positive.
-/

open Real

namespace TotalEnergyRatioOfATime

/-- The total-energy ratio (B·T + 2C)/(B·T + C), which applies to the break-even time-out in a gap T ≥ C/D, falls short of 2 by B·T/(B·T + C). -/
theorem total_energy_ratio_shortfall_from_two (B C T : ℝ) (hB : 0 < B) (hC : 0 < C) (hT : 0 < T) :
    2 - (B * T + 2 * C) / (B * T + C) = B * T / (B * T + C) := by
  field_simp
  ring

/-- The derivative of (s − 1)/(k·s + 1) with respect to the gap length s is (1 + k)/(k·s + 1)². The differentiated expression is the total-energy ratio minus 1 for a gap longer than the break-even time but shorter than the time-out. -/
theorem deriv_excess_ratio_wrt_gap_before_time_out (s k : ℝ) (hs : 0 < s) (hk : 0 < k) :
    deriv (fun s ↦ (s - 1) / (k * s + 1)) s = (1 + k) / (k * s + 1) ^ 2 := by
  have hder : HasDerivAt (fun s ↦ (s - 1) / (k * s + 1)) _ s :=
    ((hasDerivAt_id' _).sub_const 1).fun_div (((hasDerivAt_id' _).const_mul k).add_const 1) (by positivity)
  rw [hder.deriv]
  ring

/-- The derivative of s/(1 + k·s) with respect to the time-out s is 1/(1 + k·s)². For s ≥ 1, the differentiated expression is the total-energy ratio minus 1 in a gap that ends just as power-down is entered. -/
theorem deriv_excess_ratio_wrt_time_out_at_equal_gap (s k : ℝ) (hs : 0 < s) (hk : 0 < k) :
    deriv (fun s ↦ s / (1 + k * s)) s = 1 / (1 + k * s) ^ 2 := by
  have hder : HasDerivAt (fun s ↦ s / (1 + k * s)) _ s :=
    (hasDerivAt_id' _).fun_div (((hasDerivAt_id' _).const_mul k).const_add 1) (by positivity)
  rw [hder.deriv]
  ring

/-- When both the time-out and the gap equal the break-even time C/D, the total-energy ratio is 2 − B/(B + D), that is, 2 minus the quotient of power-down power and standby power. -/
theorem total_energy_ratio_at_break_even (B D C : ℝ) (hB : 0 < B) (hD : 0 < D) (hC : 0 < C) :
    (B * C / D + 2 * C) / (B * C / D + C) = 2 - B / (B + D) := by
  field_simp
  ring

end TotalEnergyRatioOfATime
